import Mathlib

/-!
# Shockley-Read-Hall recombination and the iron-boron crossover

In a nondegenerate boron-doped wafer, iron is interstitial (I) or paired with boron (P). Both centres recombine independently by Shockley-Read-Hall statistics; pairing is fixed during each lifetime measurement.

For one centre, n and p are the electron and hole densities, a1 and b1 their values with the Fermi level at the centre's effective level, u and v the electron and hole capture coefficients, and occ the electron-occupied fraction.

q and r are the equilibrium electron and hole densities, d the common excess density, and w = q + r. For each state, sP or sI is (q + a1)/v + (r + b1)/u, and bP or bI is 1/u + 1/v, with that state's values. N1 is the total iron density, x1 and x2 are two paired fractions, rb is the background inverse lifetime, rate1 and rate2 are the total inverse lifetimes, and ds is the crossover excess density.
-/

open Real

namespace ShockleyReadHallRecombinationAndThe

/-- At the stated occupied fraction occ, a centre's net electron capture rate equals its net hole capture rate. -/
theorem net_electron_capture_eq_net_hole_capture (n p a1 b1 u v occ : ℝ) (hn : 0 < n) (hp : 0 < p) (ha1 : 0 < a1) (hb1 : 0 < b1)
    (hu : 0 < u) (hv : 0 < v) (eocc : occ = (u * n + v * b1) / (u * (n + a1) + v * (p + b1))) :
    u * (n * (1 - occ) - a1 * occ) = v * (p * occ - b1 * (1 - occ)) := by
  subst eocc
  field_simp
  ring

/-- At the same occupied fraction, the net electron capture rate per centre equals the Shockley-Read-Hall expression, with n·p − a1·b1 in the numerator. -/
theorem net_capture_rate_eq_shockley_read_hall (n p a1 b1 u v occ : ℝ) (hn : 0 < n) (hp : 0 < p) (ha1 : 0 < a1) (hb1 : 0 < b1)
    (hu : 0 < u) (hv : 0 < v) (eocc : occ = (u * n + v * b1) / (u * (n + a1) + v * (p + b1))) :
    u * (n * (1 - occ) - a1 * occ) = (n * p - a1 * b1) / ((n + a1) / v + (p + b1) / u) := by
  subst eocc
  field_simp
  ring

/-- Adding the same excess density d to the equilibrium electron and hole densities raises their product by d·(q + r + d). -/
theorem excess_carrier_product_factorization (q r d : ℝ) (hq : 0 < q) (hr : 0 < r) (hd : 0 < d) :
    (q + d) * (r + d) - q * r = d * (q + r + d) := by
  ring

/-- At the excess density ds = (sP − sI)/(bI − bP), the total inverse lifetimes for the paired fractions x1 and x2 are equal. -/
theorem inverse_lifetimes_equal_at_crossover (sP sI bP bI w N1 x1 x2 rb ds rate1 rate2 : ℝ) (hsP : 0 < sP) (hsI : 0 < sI)
    (hbP : 0 < bP) (hbI : 0 < bI) (hw : 0 < w) (hN1 : 0 < N1) (hx1 : 0 < x1) (hx2 : 0 < x2)
    (hrb : 0 < rb) (hne : bI - bP ≠ 0) (hne1 : sP + bP * ds ≠ 0) (hne2 : sI + bI * ds ≠ 0)
    (eds : ds = (sP - sI) / (bI - bP))
    (erate1 : rate1 = rb + N1 * (w + ds) * (x1 / (sP + bP * ds) + (1 - x1) / (sI + bI * ds)))
    (erate2 : rate2 = rb + N1 * (w + ds) * (x2 / (sP + bP * ds) + (1 - x2) / (sI + bI * ds))) :
    rate1 = rate2 := by
  subst erate2 erate1 eds
  field_simp
  ring

end ShockleyReadHallRecombinationAndThe
